import Mathlib

/-!
# Resistance of a doped silicon extension with random donor counts

A source-drain extension of a silicon wire is cut along its length into equal slabs in series. Each donor gives one electron, every slab is neutral, the mobility μ is the same everywhere, and the current fills the cross-section evenly. A slab of length ℓ with n donors then has the resistance ℓ²/(qμn), where q is the elementary charge.

In the first theorem, u is the length of the extension, b the number of slabs and a the mean number of donors in the whole extension; resistances appear there multiplied by qμ. In the other two theorems, a is the mean number of donors in one slab and d is the surplus of a slab's donor count over this mean, so that the slab holds a + d donors. Its resistance relative to that of a slab with the mean count is a/(a + d).
-/

open Real

namespace ResistanceOfADopedSiliconExtension

/-- If every slab holds its mean donor count, the series resistance of the b slabs, multiplied by qμ, is u²/a. The number of slabs drops out. -/
theorem mean_count_resistance_independent_of_slab_number (a b u : ℝ) (ha : 0 < a) (hb : 0 < b) (hu : 0 < u) :
    b * (u / b) ^ 2 / (a / b) = u ^ 2 / a := by
  field_simp

/-- For a slab with a donor surplus d, the relative resistance a/(a + d) equals 1 − d/a plus the exact remainder d²/(a(a + d)). -/
theorem relative_slab_resistance_linear_with_remainder (a d : ℝ) (ha : 0 < a) (hd : 0 < d) :
    1 - d / a + d ^ 2 / (a * (a + d)) = a / (a + d) := by
  field_simp
  ring

/-- For a slab with a donor surplus d, the relative resistance a/(a + d) equals 1 − d/a + d²/a² minus the exact remainder d³/(a²(a + d)). -/
theorem relative_slab_resistance_quadratic_with_remainder (a d : ℝ) (ha : 0 < a) (hd : 0 < d) :
    1 - d / a + d ^ 2 / a ^ 2 - d ^ 3 / (a ^ 2 * (a + d)) = a / (a + d) := by
  field_simp
  ring

end ResistanceOfADopedSiliconExtension
